import Mathlib

/-!
# Thermal radiation and the warming of a wafer after an absorbing layer is added

A wafer at uniform temperature T faces a black heater on one side and cold walls on the other. It exchanges heat only by radiation, and its two faces have equal absorptance. At time t = 0 a layer adds the same small, fixed absorptance to both faces.

Per wafer area, Cw is the heat capacity, π·NF the net heating power from the added absorptance at the old steady temperature, and π·DF the derivative of the original net radiative loss with respect to T.

hh, cc and kk are Planck's constant, the speed of light and Boltzmann's constant. At wavelength λ, x = hh·cc/(λ·kk·T); y is photon energy divided by thermal energy.

In net_heating_temperature_derivative, b is the heater temperature to the fourth power and r the coefficient in a wavelength-independent absorptance proportional to 1 + r·T². In scaled_planck_spectrum_temperature_derivative, r is the emitter's temperature divided by T.
-/

open Real

namespace ThermalRadiationAndTheWarmingOf

/-- The temperature rise NF/DF·(1 − exp(−π·DF·t/Cw)) satisfies the linearised heat balance for NF > 0: Cw times its time derivative equals π times the difference between NF and DF times the rise. -/
theorem temperature_rise_satisfies_linear_heat_balance (t NF DF Cw : ℝ) (ht : 0 < t) (hNF : 0 < NF) (hDF : 0 < DF) (hCw : 0 < Cw) :
    Cw * deriv (fun t ↦ NF / DF * (1 - exp ((-π) * DF * t / Cw))) t = π * (NF - DF * NF / DF * (1 - exp ((-π) * DF * t / Cw))) := by
  have hder : HasDerivAt (fun t ↦ NF / DF * (1 - exp ((-π) * DF * t / Cw))) _ t :=
    ((((hasDerivAt_id' _).const_mul ((-π) * DF)).div_const Cw).exp.const_sub 1).const_mul (NF / DF)
  rw [hder.deriv]
  field_simp
  ring

/-- The derivative of y/(1 − exp(−y)) with respect to y is exp(−y)·(exp(y) − 1 − y)/(1 − exp(−y))². -/
theorem deriv_planck_logarithmic_slope (y : ℝ) (hy : 0 < y) (hne : 1 - exp (-y) ≠ 0) (hne1 : (1 - exp (-y)) ^ 2 ≠ 0) :
    deriv (fun y ↦ y / (1 - exp (-y))) y = exp (-y) * (exp y - 1 - y) / (1 - exp (-y)) ^ 2 := by
  have hder : HasDerivAt (fun y ↦ y / (1 - exp (-y))) _ y :=
    (hasDerivAt_id' _).fun_div ((hasDerivAt_id' _).fun_neg.exp.const_sub 1) hne
  rw [hder.deriv]
  simp only [Real.exp_add, Real.exp_sub, Real.exp_neg]
  field_simp

/-- For an absorptance proportional to 1 + r·T², the scaled net heating power (1 + r·T²)·(b − 2·T⁴) has a derivative with respect to T made of two terms, one from the change in absorptance and one from the change in emitted blackbody power. -/
theorem net_heating_temperature_derivative (r T b : ℝ) (hr : 0 < r) (hT : 0 < T) (hb : 0 < b) :
    deriv (fun T ↦ (1 + r * T ^ 2) * (b - 2 * T ^ 4)) T = 2 * r * T * (b - 2 * T ^ 4) - 2 * (1 + r * T ^ 2) * 4 * T ^ 3 := by
  have hder : HasDerivAt (fun T ↦ (1 + r * T ^ 2) * (b - 2 * T ^ 4)) _ T :=
    ((((hasDerivAt_id' _).fun_pow 2).const_mul r).const_add 1).fun_mul ((((hasDerivAt_id' _).fun_pow 4).const_mul 2).const_sub b)
  rw [hder.deriv]
  ring

/-- Planck's radiance per unit wavelength, taken at λ = hh·cc/(x·kk·T) and multiplied by hh·cc/(x²·kk·T), equals 2·kk⁴·T⁴/(hh³·cc²) times x³/(exp(x) − 1). -/
theorem planck_radiance_in_scaled_variable (x hh cc kk T : ℝ) (hx : 0 < x) (hhh : 0 < hh) (hcc : 0 < cc) (hkk : 0 < kk) (hT : 0 < T)
    (hne : exp (hh * cc / (hh * cc / (x * kk * T) * kk * T)) - 1 ≠ 0) (hne1 : exp x - 1 ≠ 0) :
    2 * hh * cc ^ 2 / (hh * cc / (x * kk * T)) ^ 5 / (exp (hh * cc / (hh * cc / (x * kk * T) * kk * T)) - 1) * hh * cc / (x ^ 2 * kk * T) = 2 * kk ^ 4 * T ^ 4 / (hh ^ 3 * cc ^ 2) * x ^ 3 / (exp x - 1) := by
  field_simp

/-- At fixed x, the derivative of the scaled Planck spectrum x³/(exp(x/r) − 1) with respect to the temperature ratio r is x⁴·exp(x/r)/(r²·(exp(x/r) − 1)²). -/
theorem scaled_planck_spectrum_temperature_derivative (x r : ℝ) (hx : 0 < x) (hr : 0 < r) (hne : exp (x / r) - 1 ≠ 0)
    (hne1 : r ^ 2 * (exp (x / r) - 1) ^ 2 ≠ 0) :
    deriv (fun r ↦ x ^ 3 / (exp (x / r) - 1)) r = x ^ 4 * exp (x / r) / (r ^ 2 * (exp (x / r) - 1) ^ 2) := by
  have hder : HasDerivAt (fun r ↦ x ^ 3 / (exp (x / r) - 1)) _ r :=
    (hasDerivAt_const _ (x ^ 3)).fun_div (((hasDerivAt_const _ x).fun_div (hasDerivAt_id' _) (by positivity)).exp.sub_const 1) hne
  rw [hder.deriv]
  field_simp
  ring

end ThermalRadiationAndTheWarmingOf
